import Mathlib

/-!
# Permittivities of silica with aligned cylindrical pores: coated cylinder and Maxwell Garnett formula

Porous silica is modelled as an assemblage of parallel coated cylinders: empty pores (permittivity 1, radius a, volume fraction f) in linear, isotropic shells of relative permittivity m and outer radius a/√f. Fields are static, without free charge. For a unit transverse field, undisturbed outside the cell, the potential is −As·r·cos th in the pore, −(Bs·r + ((m−1)/Ns)·a²/r)·cos th in the shell and −r·cos th outside; r is the distance from the axis, th the angle from the field. Here Ns = m+1+f(m−1), As = 2m/Ns is the pore field, and Bs = (m+1)/Ns the mean shell field. The effective permittivities are kts across the pores and kls along them. The Maxwell Garnett premise takes ratio, the pore field over the mean matrix field, to be that of an isolated ellipsoidal void with depolarisation factor L; kMGs is the resulting permittivity.
-/

open Real

namespace PermittivitiesOfSilicaWithAlignedCylindrical

/-- At the pore wall r = a, the shell potential equals the pore potential. -/
theorem potential_continuous_at_pore_wall (m a th f Ns As : ℝ) (hm : 0 < m) (ha : 0 < a) (hth : 0 < th) (hf : 0 < f) (hne : Ns ≠ 0)
    (hne1 : m + 1 + f * (m - 1) ≠ 0) (eNs : Ns = m + 1 + f * (m - 1)) (eAs : As = 2 * m / Ns) :
    (-((m + 1) / (m + 1 + f * (m - 1)) * a + (m - 1) / (m + 1 + f * (m - 1)) * a ^ 2 / a)) * cos th = (-As) * a * cos th := by
  subst eAs eNs
  field_simp
  ring

/-- At r = a, m times the radial derivative of the shell potential equals −As·cos th, the radial derivative of the pore potential. The normal displacement is thus continuous at the pore wall. -/
theorem normal_displacement_continuous_at_pore_wall (m a th f Ns As : ℝ) (hm : 0 < m) (ha : 0 < a) (hth : 0 < th) (hf : 0 < f) (hne : Ns ≠ 0)
    (hne1 : m + 1 + f * (m - 1) ≠ 0) (eNs : Ns = m + 1 + f * (m - 1)) (eAs : As = 2 * m / Ns) :
    m * deriv (fun r ↦ (-((m + 1) / (m + 1 + f * (m - 1)) * r + (m - 1) / (m + 1 + f * (m - 1)) * a ^ 2 / r)) * cos th) a = (-As) * cos th := by
  subst eAs eNs
  have hder : HasDerivAt (fun r ↦ (-((m + 1) / (m + 1 + f * (m - 1)) * r + (m - 1) / (m + 1 + f * (m - 1)) * a ^ 2 / r)) * cos th) _ a :=
    (((hasDerivAt_id' _).const_mul ((m + 1) / (m + 1 + f * (m - 1)))).fun_add ((hasDerivAt_const _ ((m - 1) / (m + 1 + f * (m - 1)) * a ^ 2)).fun_div (hasDerivAt_id' _) (by positivity))).fun_neg.mul_const (cos th)
  rw [hder.deriv]
  field_simp
  ring

/-- At the outer radius r = a/√f, the shell potential equals the potential of the undisturbed unit field. -/
theorem potential_continuous_at_outer_radius (m a th f : ℝ) (hm : 0 < m) (ha : 0 < a) (hth : 0 < th) (hf : 0 < f)
    (hne : m + 1 + f * (m - 1) ≠ 0) :
    (-((m + 1) / (m + 1 + f * (m - 1)) * (a / √f) + (m - 1) / (m + 1 + f * (m - 1)) * a ^ 2 / (a / √f))) * cos th = (-a) / √f * cos th := by
  field_simp
  rw [Real.sq_sqrt (by positivity)]
  ring

/-- The pore field and the mean shell field, weighted by their volume fractions, add up to the applied unit field. -/
theorem mean_transverse_field_eq_applied_field (m f Ns As Bs : ℝ) (hm : 0 < m) (hf : 0 < f) (hne : Ns ≠ 0)
    (eNs : Ns = m + 1 + f * (m - 1)) (eAs : As = 2 * m / Ns) (eBs : Bs = (m + 1) / Ns) :
    f * As + (1 - f) * Bs = 1 := by
  subst eBs eAs eNs
  field_simp
  ring

/-- For a unit field across the pores, the volume-weighted displacement over ε₀, f·As + (1−f)·m·Bs, equals kts = m(m+1−f(m−1))/(m+1+f(m−1)). -/
theorem mean_transverse_displacement_eq_transverse_permittivity (m f Ns As Bs kts : ℝ) (hm : 0 < m) (hf : 0 < f) (hne : Ns ≠ 0)
    (hne1 : m + 1 + f * (m - 1) ≠ 0) (eNs : Ns = m + 1 + f * (m - 1)) (eAs : As = 2 * m / Ns)
    (eBs : Bs = (m + 1) / Ns)
    (ekts : kts = m * (m + 1 - f * (m - 1)) / (m + 1 + f * (m - 1))) :
    f * As + (1 - f) * m * Bs = kts := by
  subst ekts eBs eAs eNs
  ring

/-- For a uniform unit field along the pores, the volume-weighted displacement over ε₀, f + (1−f)·m, equals kls = m − f(m−1). -/
theorem mean_axial_displacement_eq_longitudinal_permittivity (m f kls : ℝ) (hm : 0 < m) (hf : 0 < f) (ekls : kls = m - f * (m - 1)) :
    f + (1 - f) * m = kls := by
  subst ekls
  ring

/-- If the pore field is m/(m − L(m−1)) times the mean matrix field, with L > 0, then the mean displacement divided by ε₀ times the mean field is the Maxwell Garnett permittivity kMGs = m − f·m(m−1)/(m − (1−f)L(m−1)). -/
theorem mean_displacement_over_mean_field_eq_maxwell_garnett (m f L kMGs ratio : ℝ) (hm : 0 < m) (hf : 0 < f) (hL : 0 < L)
    (hne : m - (1 - f) * L * (m - 1) ≠ 0) (hne1 : m - L * (m - 1) ≠ 0)
    (hne2 : f * ratio + 1 - f ≠ 0)
    (ekMGs : kMGs = m - f * m * (m - 1) / (m - (1 - f) * L * (m - 1)))
    (eratio : ratio = m / (m - L * (m - 1))) :
    (f * ratio + (1 - f) * m) / (f * ratio + 1 - f) = kMGs := by
  subst eratio ekMGs
  grind

/-- With depolarisation factor 0, the Maxwell Garnett formula gives the coated cylinder's permittivity along the pores. -/
theorem maxwell_garnett_at_zero_eq_longitudinal_permittivity (m f kls : ℝ) (hm : 0 < m) (hf : 0 < f) (hne : m - (1 - f) * 0 * (m - 1) ≠ 0)
    (ekls : kls = m - f * (m - 1)) :
    m - f * m * (m - 1) / (m - (1 - f) * 0 * (m - 1)) = kls := by
  subst ekls
  grind

/-- With depolarisation factor 1/2, the Maxwell Garnett formula gives the coated cylinder's permittivity across the pores. -/
theorem maxwell_garnett_at_half_eq_transverse_permittivity (m f kts : ℝ) (hm : 0 < m) (hf : 0 < f) (hne : m + 1 + f * (m - 1) ≠ 0)
    (hne1 : m - (1 - f) * (1 / 2) * (m - 1) ≠ 0)
    (ekts : kts = m * (m + 1 - f * (m - 1)) / (m + 1 + f * (m - 1))) :
    m - f * m * (m - 1) / (m - (1 - f) * (1 / 2) * (m - 1)) = kts := by
  subst ekts
  grind

/-- The ratio of interior to applied field for an isolated void with depolarisation factor 1/2 equals As/Bs, the ratio of pore field to mean shell field in the coated cylinder, whatever the porosity. -/
theorem isolated_void_field_ratio_eq_cell_field_ratio (m f Ns As Bs : ℝ) (hm : 0 < m) (hf : 0 < f) (hne : Ns ≠ 0)
    (hne1 : m - 1 / 2 * (m - 1) ≠ 0) (hne2 : Bs ≠ 0) (eNs : Ns = m + 1 + f * (m - 1))
    (eAs : As = 2 * m / Ns) (eBs : Bs = (m + 1) / Ns) :
    m / (m - 1 / 2 * (m - 1)) = As / Bs := by
  subst eBs eAs eNs
  grind

/-- The permittivity along the pores minus that across them equals f(1−f)(m−1)²/Ns. -/
theorem longitudinal_minus_transverse_permittivity (m f Ns kls kts : ℝ) (hm : 0 < m) (hf : 0 < f) (hne : m + 1 + f * (m - 1) ≠ 0)
    (hne1 : Ns ≠ 0) (eNs : Ns = m + 1 + f * (m - 1)) (ekls : kls = m - f * (m - 1))
    (ekts : kts = m * (m + 1 - f * (m - 1)) / (m + 1 + f * (m - 1))) :
    kls - kts = f * (1 - f) * (m - 1) ^ 2 / Ns := by
  subst ekts ekls eNs
  field_simp
  ring

/-- Inverting the transverse permittivity kts with the linear rule that holds along the pores gives the apparent porosity (m − kts)/(m−1). It equals the true porosity f times As, the pore field per unit applied field. -/
theorem apparent_porosity_eq_porosity_mul_pore_field (m f Ns As kts : ℝ) (hm : 0 < m) (hf : 0 < f) (hne : Ns ≠ 0)
    (hne1 : m + 1 + f * (m - 1) ≠ 0) (hne2 : m - 1 ≠ 0) (eNs : Ns = m + 1 + f * (m - 1))
    (eAs : As = 2 * m / Ns) (ekts : kts = m * (m + 1 - f * (m - 1)) / (m + 1 + f * (m - 1))) :
    (m - kts) / (m - 1) = f * As := by
  subst ekts eAs eNs
  field_simp
  ring

end PermittivitiesOfSilicaWithAlignedCylindrical
